import Mathlib

/-!
# Integrand identities for the muon's anomalous moment from a massive vector field

A neutral vector field of mass squared s and zero width couples to the muon's vector current with the same strength as the photon. Its one-loop contribution to the anomalous moment a = (g − 2)/2 is taken as given: a = (α/π)K, with α the fine-structure constant and K = ∫₀¹ fx dx. Here x is a Feynman parameter, r = s/m² with m the muon mass (ħ = c = 1), Dx = x² + r(1 − x) is the denominator, and fx = x²(1 − x)/Dx is the integrand. Dropping x² from Dx gives the heavy-mass integrand x²/r, whose integral is m²/(3s). The next term in the expansion of fx in powers of 1/r is −x⁴/(r²(1 − x)).
-/

open Real

namespace IntegrandIdentitiesForTheMuonS

/-- At r = 1, where the vector mass equals the muon mass, the denominator x² + (1 − x) equals (x − 1/2)² + 3/4 for x > 0. -/
theorem denominator_completed_square_at_equal_masses (x : ℝ) (hx : 0 < x) :
    x ^ 2 + 1 * (1 - x) = (x - 1 / 2) ^ 2 + 3 / 4 := by
  ring

/-- For x > 0 and x ≠ 1, the factor x⁴/(1 − x), which multiplies −1/r² in the expansion of the integrand, equals the pole term 1/(1 − x) minus the polynomial 1 + x + x² + x³. -/
theorem x_pow_four_div_one_sub_x_eq_pole_minus_polynomial (x : ℝ) (hx : 0 < x) (hne : 1 - x ≠ 0) :
    x ^ 4 / (1 - x) = 1 / (1 - x) - (1 + x + x ^ 2 + x ^ 3) := by
  field_simp
  ring

/-- For x > 0, r > 0 and Dx ≠ 0, the heavy-mass integrand x²/r minus the exact integrand fx equals x⁴/(r·Dx). -/
theorem heavy_mass_integrand_minus_exact_integrand (x r Dx fx : ℝ) (hx : 0 < x) (hr : 0 < r) (hne : Dx ≠ 0) (hne1 : r * Dx ≠ 0)
    (eDx : Dx = x ^ 2 + r * (1 - x)) (efx : fx = x ^ 2 * (1 - x) / Dx) :
    x ^ 2 / r - fx = x ^ 4 / (r * Dx) := by
  subst efx eDx
  field_simp
  ring

/-- For x > 0, r > 0 and Dx ≠ 0, the integrand fx equals the sum of the polynomial 1 − r − x, the term −r(r − 2)(2x − r)/(2·Dx) and the term −r(r² − 4r + 2)/(2·Dx). -/
theorem integrand_polynomial_division (x r Dx fx : ℝ) (hx : 0 < x) (hr : 0 < r) (hne : Dx ≠ 0) (hne1 : 2 * Dx ≠ 0)
    (eDx : Dx = x ^ 2 + r * (1 - x)) (efx : fx = x ^ 2 * (1 - x) / Dx) :
    fx = 1 - r - x - r * (r - 2) / 2 * (2 * x - r) / Dx - r * (r ^ 2 - 4 * r + 2) / (2 * Dx) := by
  subst efx eDx
  grind

end IntegrandIdentitiesForTheMuonS
